import Mathlib

/-!
# Apparent activation energy of transistor failure when the stretching exponent has an offset

At constant gate bias and temperature T, a thin-film transistor's threshold shift is assumed to follow ΔV = ΔV∞[1 − exp(−(t/τ)^b)], with τ = exp(E/kT)/ν, E and ν independent of temperature, and k the Boltzmann constant. Failure occurs when ΔV reaches a fraction f of ΔV∞. With L = −ln(1 − f), the failure time t_f obeys ln t_f = −ln ν + E/kT + (ln L)/b. The exponent is taken as b = T/T₀ − c, with T₀ fixed; c = 0 is the proportional law. The apparent activation energy is ∂ln t_f/∂(1/kT) at fixed f.

In the theorems, y = 1/kT, ths = kT₀, lam = L, es = E, ns = ν, cs = c, and log is the natural logarithm. Thus b = 1/(y·ths) − cs and cs·ths·y = cT₀/T.
-/

open Real

namespace ApparentActivationEnergyOfTransistorFailure

/-- For b = T/T₀, the derivative of ln t_f with respect to 1/kT is E + kT₀ ln L, independent of temperature. -/
theorem apparent_energy_for_proportional_exponent (y ths lam es ns : ℝ) (hy : 0 < y) (hths : 0 < ths) (hlam : 0 < lam) (hes : 0 < es)
    (hns : 0 < ns) :
    deriv (fun y ↦ (-log ns) + es * y + log lam * ths * y) y = es + ths * log lam := by
  have hder : HasDerivAt (fun y ↦ (-log ns) + es * y + log lam * ths * y) _ y :=
    (((hasDerivAt_id' _).const_mul es).const_add (-log ns)).fun_add ((hasDerivAt_id' _).const_mul (log lam * ths))
  rw [hder.deriv]
  ring

/-- For b = T/T₀ − c with c > 0 and b ≠ 0, the derivative of ln t_f with respect to 1/kT is E + kT₀ ln L/(1 − cT₀/T)². -/
theorem apparent_energy_for_exponent_with_offset (y ths lam es ns cs : ℝ) (hy : 0 < y) (hths : 0 < ths) (hlam : 0 < lam) (hes : 0 < es)
    (hns : 0 < ns) (hcs : 0 < cs) (hne : 1 / (y * ths) - cs ≠ 0)
    (hne1 : (1 - cs * ths * y) ^ 2 ≠ 0) :
    deriv (fun y ↦ (-log ns) + es * y + log lam / (1 / (y * ths) - cs)) y = es + ths * log lam / (1 - cs * ths * y) ^ 2 := by
  have hder : HasDerivAt (fun y ↦ (-log ns) + es * y + log lam / (1 / (y * ths) - cs)) _ y :=
    (((hasDerivAt_id' _).const_mul es).const_add (-log ns)).fun_add ((hasDerivAt_const _ (log lam)).fun_div (((hasDerivAt_const _ 1).fun_div ((hasDerivAt_id' _).mul_const ths) (by positivity)).sub_const cs) hne)
  rw [hder.deriv]
  field_simp
  ring

/-- At fixed T, T₀ and L, the term kT₀ ln L/(1 − cT₀/T)² of the apparent energy has derivative (2kT₀²/T) ln L with respect to the offset c at c = 0. -/
theorem energy_criterion_term_deriv_at_zero_offset (y ths lam : ℝ) (hy : 0 < y) (hths : 0 < ths) (hlam : 0 < lam)
    (hne : (1 - 0 * ths * y) ^ 2 ≠ 0) :
    deriv (fun cs ↦ ths * log lam / (1 - cs * ths * y) ^ 2) 0 = 2 * ths ^ 2 * y * log lam := by
  have hder : HasDerivAt (fun cs ↦ ths * log lam / (1 - cs * ths * y) ^ 2) _ 0 :=
    (hasDerivAt_const _ (ths * log lam)).fun_div (((((hasDerivAt_id' _).mul_const ths).mul_const y).const_sub 1).fun_pow 2) (by positivity)
  rw [hder.deriv]
  ring

/-- At fixed T, T₀ and L, the term (ln L)/(T/T₀ − c) of ln t_f has derivative (T₀/T)² ln L with respect to the offset c at c = 0. -/
theorem log_failure_time_criterion_term_deriv_at_zero_offset (y ths lam : ℝ) (hy : 0 < y) (hths : 0 < ths) (hlam : 0 < lam)
    (hne : 1 / (y * ths) - 0 ≠ 0) :
    deriv (fun cs ↦ log lam / (1 / (y * ths) - cs)) 0 = (ths * y) ^ 2 * log lam := by
  have hder : HasDerivAt (fun cs ↦ log lam / (1 / (y * ths) - cs)) _ 0 :=
    (hasDerivAt_const _ (log lam)).fun_div ((hasDerivAt_id' _).const_sub (1 / (y * ths))) (by positivity)
  rw [hder.deriv]
  field_simp
  ring

end ApparentActivationEnergyOfTransistorFailure
